import Mathlib

/-!
# Second-order dissipation coefficients of a harmonic mode on the Frenkel–Ladd path

A classical harmonic mode (mass-weighted coordinate q, momentum p) obeys Langevin dynamics with damping rate g and thermal energy Tt=k_BT. Its stiffness k=ka+λ·Dk is switched during a long time τ from ka=ω_E² (Einstein crystal) to kb=ω² (harmonic crystal). Here Dk=kb−ka, so d/dλ=Dk·d/dk; theorems containing Dk assume it positive.

The centred observables are av=q²−Tt/k, bv=qp, cv=p²−Tt and δX=Dk·av/2, the fluctuation of ∂H/∂λ for the Hamiltonian H. Let G integrate an observable's expected evolution at frozen λ over all positive times, let ⟨·⟩ denote the equilibrium average, and put φ=GδX. Then zm=⟨δX·φ⟩/Tt is the friction coefficient, psim is ψ=∂φ/∂λ−zm, ζ₁=⟨δX·Gφ⟩/Tt, and etam=⟨δX·Gψ⟩/Tt.

For the linear schedule λ=t/τ, the τ⁻² coefficient of the mean dissipated work is the integral of chim over 0≤λ≤1 plus the end-point term Bem. The closed forms of φ, zm, ζ₁ and etam are taken as given.
-/

open Real

namespace SecondOrderDissipationCoefficientsOfA

/-- For φ = (Dk/2)·[(1/(2g) + g/(2k))·av + bv/k + cv/(2gk)], the derivative with respect to λ at fixed q and p, minus the friction coefficient zm = Tt·Dk²/(4k²)·(1/g + g/k), equals psim = −Dk²/(2k²)·(g·av/2 + bv + cv/(2g)). -/
theorem phi_derivative_minus_friction_eq_psi (q p k g Dk Tt av bv cv psim zm : ℝ) (hk : 0 < k) (hg : 0 < g) (hDk : 0 < Dk)
    (hTt : 0 < Tt) (eav : av = q ^ 2 - Tt / k) (ebv : bv = q * p) (ecv : cv = p ^ 2 - Tt)
    (epsim : psim = (-Dk ^ 2) / (2 * k ^ 2) * (g * av / 2 + bv + cv / (2 * g)))
    (ezm : zm = Tt * Dk ^ 2 / (4 * k ^ 2) * (1 / g + g / k)) :
    Dk * deriv (fun k ↦ Dk * ((1 / (2 * g) + g / (2 * k)) * (q ^ 2 - Tt / k) + q * p / k + (p ^ 2 - Tt) / (2 * g * k)) / 2) k - zm = psim := by
  subst ezm epsim ecv ebv eav
  have hder : HasDerivAt (fun k ↦ Dk * ((1 / (2 * g) + g / (2 * k)) * (q ^ 2 - Tt / k) + q * p / k + (p ^ 2 - Tt) / (2 * g * k)) / 2) _ k :=
    (((((((hasDerivAt_const _ g).fun_div ((hasDerivAt_id' _).const_mul 2) (by positivity)).const_add (1 / (2 * g))).fun_mul (((hasDerivAt_const _ Tt).fun_div (hasDerivAt_id' _) (by positivity)).const_sub (q ^ 2))).fun_add ((hasDerivAt_const _ (q * p)).fun_div (hasDerivAt_id' _) (by positivity))).fun_add ((hasDerivAt_const _ (p ^ 2 - Tt)).fun_div ((hasDerivAt_id' _).const_mul (2 * g)) (by positivity))).const_mul Dk).div_const 2
  rw [hder.deriv]
  field_simp
  ring

/-- Half the derivative of ζ₁ = Tt·Dk²/(8k²)·(2/g² + g²/k²) with respect to λ equals −Tt·Dk³/(4k⁴)·(g²/k + k/g²). -/
theorem half_lambda_derivative_of_zeta1 (k g Dk Tt : ℝ) (hk : 0 < k) (hg : 0 < g) (hDk : 0 < Dk) (hTt : 0 < Tt) :
    Dk * deriv (fun k ↦ Tt * Dk ^ 2 / (8 * k ^ 2) * (2 / g ^ 2 + g ^ 2 / k ^ 2)) k / 2 = (-Tt) * Dk ^ 3 / (4 * k ^ 4) * (g ^ 2 / k + k / g ^ 2) := by
  have hder : HasDerivAt (fun k ↦ Tt * Dk ^ 2 / (8 * k ^ 2) * (2 / g ^ 2 + g ^ 2 / k ^ 2)) _ k :=
    ((hasDerivAt_const _ (Tt * Dk ^ 2)).fun_div (((hasDerivAt_id' _).fun_pow 2).const_mul 8) (by positivity)).fun_mul (((hasDerivAt_const _ (g ^ 2)).fun_div ((hasDerivAt_id' _).fun_pow 2) (by positivity)).const_add (2 / g ^ 2))
  rw [hder.deriv]
  field_simp
  ring

/-- Subtracting half the λ-derivative of ζ₁ from etam = −Tt·Dk³/(8k⁴)·(g²/k − 1 + k/g²) gives chim = Tt·Dk³/(8k⁴)·(g²/k + 1 + k/g²). -/
theorem eta_minus_half_zeta1_derivative_eq_chi (k g Dk Tt chim etam : ℝ) (hk : 0 < k) (hg : 0 < g) (hDk : 0 < Dk) (hTt : 0 < Tt)
    (echim : chim = Tt * Dk ^ 3 / (8 * k ^ 4) * (g ^ 2 / k + 1 + k / g ^ 2))
    (eetam : etam = (-Tt) * Dk ^ 3 / (8 * k ^ 4) * (g ^ 2 / k - 1 + k / g ^ 2)) :
    etam - Dk * deriv (fun k ↦ Tt * Dk ^ 2 / (8 * k ^ 2) * (2 / g ^ 2 + g ^ 2 / k ^ 2)) k / 2 = chim := by
  subst eetam echim
  have hder : HasDerivAt (fun k ↦ Tt * Dk ^ 2 / (8 * k ^ 2) * (2 / g ^ 2 + g ^ 2 / k ^ 2)) _ k :=
    ((hasDerivAt_const _ (Tt * Dk ^ 2)).fun_div (((hasDerivAt_id' _).fun_pow 2).const_mul 8) (by positivity)).fun_mul (((hasDerivAt_const _ (g ^ 2)).fun_div ((hasDerivAt_id' _).fun_pow 2) (by positivity)).const_add (2 / g ^ 2))
  rw [hder.deriv]
  field_simp
  ring

/-- Minus half the sum of ζ₁ at the initial stiffness ka and the final stiffness kb equals the end-point term of the linear schedule, Bem = −Tt·(kb − ka)²/16·[(2/g²)·(1/ka² + 1/kb²) + g²·(1/ka⁴ + 1/kb⁴)]. -/
theorem end_point_term_for_linear_schedule (g Tt ka kb Bem : ℝ) (hg : 0 < g) (hTt : 0 < Tt) (hka : 0 < ka) (hkb : 0 < kb)
    (eBem : Bem = (-Tt) * (kb - ka) ^ 2 / 16 * (2 / g ^ 2 * (1 / ka ^ 2 + 1 / kb ^ 2) + g ^ 2 * (1 / ka ^ 4 + 1 / kb ^ 4))) :
    (-(Tt * (kb - ka) ^ 2 / (8 * ka ^ 2) * (2 / g ^ 2 + g ^ 2 / ka ^ 2) + Tt * (kb - ka) ^ 2 / (8 * kb ^ 2) * (2 / g ^ 2 + g ^ 2 / kb ^ 2))) / 2 = Bem := by
  subst eBem
  ring

end SecondOrderDissipationCoefficientsOfA
